import Mathlib

/-!
# Voltage transient and energy in a dielectric breakdown spot

A constant source voltage V0 feeds a node through a series resistance Rs. A dielectric lies between node and ground, and C is the total constant capacitance from node to ground. Before breakdown the dielectric carries no current and the node is settled at V0. At time t = 0 a breakdown spot appears at once as a constant resistance Rb in parallel with C. There is no inductance.

Vt is the node voltage at time t, Vfin = V0·Rb/(Rs + Rb) its final steady value, and tc = C·Rs·Rb/(Rs + Rb) the time constant of the transient. Eex is the excess energy: the energy dissipated in the spot over all times after breakdown, less the contribution of the steady power Vfin²/Rb. The ratio r is Rb/Rs.
-/

open Real

namespace VoltageTransientAndEnergyInA

/-- For the exponential transient Vt, the capacitor current C·dV/dt equals the current arriving through the series resistor minus the current through the spot. -/
theorem node_voltage_satisfies_current_balance (V0 Rs Rb C t Vfin tc Vt : ℝ) (hV0 : 0 < V0) (hRs : 0 < Rs) (hRb : 0 < Rb) (hC : 0 < C)
    (ht : 0 < t) (eVfin : Vfin = V0 * Rb / (Rs + Rb)) (etc : tc = C * Rs * Rb / (Rs + Rb))
    (eVt : Vt = Vfin + (V0 - Vfin) * exp ((-t) / tc)) :
    C * deriv (fun t ↦ V0 * Rb / (Rs + Rb) + (V0 - V0 * Rb / (Rs + Rb)) * exp ((-t) / (C * Rs * Rb / (Rs + Rb)))) t = (V0 - Vt) / Rs - Vt / Rb := by
  subst eVt etc eVfin
  have hder : HasDerivAt (fun t ↦ V0 * Rb / (Rs + Rb) + (V0 - V0 * Rb / (Rs + Rb)) * exp ((-t) / (C * Rs * Rb / (Rs + Rb)))) _ t :=
    (((hasDerivAt_id' _).fun_neg.div_const (C * Rs * Rb / (Rs + Rb))).exp.const_mul (V0 - V0 * Rb / (Rs + Rb))).const_add (V0 * Rb / (Rs + Rb))
  rw [hder.deriv]
  field_simp
  ring

/-- At t = 0 the exponential expression for the node voltage has the value V0. -/
theorem node_voltage_starts_at_source_voltage (V0 Rs Rb C : ℝ) (hV0 : 0 < V0) (hRs : 0 < Rs) (hRb : 0 < Rb) (hC : 0 < C) :
    V0 * Rb / (Rs + Rb) + (V0 - V0 * Rb / (Rs + Rb)) * exp ((-0) / (C * Rs * Rb / (Rs + Rb))) = V0 := by
  norm_num

/-- With Rb = r·Rs, the expression for the excess energy, tc/Rb·(2·Vfin·(V0 − Vfin) + (V0 − Vfin)²/2), equals the initially stored energy C·V0²/2 times (1 + 4r)/(1 + r)³. -/
theorem excess_energy_in_terms_of_resistance_ratio (V0 Rs C r : ℝ) (hV0 : 0 < V0) (hRs : 0 < Rs) (hC : 0 < C) (hr : 0 < r) :
    C * Rs * (r * Rs) / (Rs + r * Rs) / (r * Rs) * (2 * (V0 * (r * Rs) / (Rs + r * Rs)) * (V0 - V0 * (r * Rs) / (Rs + r * Rs)) + (V0 - V0 * (r * Rs) / (Rs + r * Rs)) ^ 2 / 2) = C * V0 ^ 2 / 2 * (1 + 4 * r) / (1 + r) ^ 3 := by
  field_simp
  ring

/-- During the transient, the power dissipated in the spot equals the power reaching the node through the series resistor minus the rate of change of the energy stored in the capacitance. -/
theorem spot_power_balance (V0 Rs Rb C t Vfin tc Vt : ℝ) (hV0 : 0 < V0) (hRs : 0 < Rs) (hRb : 0 < Rb) (hC : 0 < C)
    (ht : 0 < t) (eVfin : Vfin = V0 * Rb / (Rs + Rb)) (etc : tc = C * Rs * Rb / (Rs + Rb))
    (eVt : Vt = Vfin + (V0 - Vfin) * exp ((-t) / tc)) :
    Vt ^ 2 / Rb = Vt * (V0 - Vt) / Rs - deriv (fun t ↦ C * (V0 * Rb / (Rs + Rb) + (V0 - V0 * Rb / (Rs + Rb)) * exp ((-t) / (C * Rs * Rb / (Rs + Rb)))) ^ 2 / 2) t := by
  subst eVt etc eVfin
  have hder : HasDerivAt (fun t ↦ C * (V0 * Rb / (Rs + Rb) + (V0 - V0 * Rb / (Rs + Rb)) * exp ((-t) / (C * Rs * Rb / (Rs + Rb)))) ^ 2 / 2) _ t :=
    ((((((hasDerivAt_id' _).fun_neg.div_const (C * Rs * Rb / (Rs + Rb))).exp.const_mul (V0 - V0 * Rb / (Rs + Rb))).const_add (V0 * Rb / (Rs + Rb))).fun_pow 2).const_mul C).div_const 2
  rw [hder.deriv]
  grind

/-- In units of C·V0²/2, the capacitor part (1 + 2r)/(1 + r)² and the supply part r(1 − 2r)/(1 + r)³ of the excess energy add up to (1 + 4r)/(1 + r)³. -/
theorem capacitor_and_supply_parts_sum_to_excess (r : ℝ) (hr : 0 < r) :
    (1 + 2 * r) / (1 + r) ^ 2 + r * (1 - 2 * r) / (1 + r) ^ 3 = (1 + 4 * r) / (1 + r) ^ 3 := by
  field_simp
  ring

/-- The difference between V0²/(4·Rs) and the steady spot power Vfin²/Rb equals V0²·(Rs − Rb)²/(4·Rs·(Rs + Rb)²). -/
theorem steady_power_gap_to_ceiling (V0 Rs Rb Vfin : ℝ) (hV0 : 0 < V0) (hRs : 0 < Rs) (hRb : 0 < Rb)
    (eVfin : Vfin = V0 * Rb / (Rs + Rb)) :
    V0 ^ 2 / (4 * Rs) - Vfin ^ 2 / Rb = V0 ^ 2 * (Rs - Rb) ^ 2 / (4 * Rs * (Rs + Rb) ^ 2) := by
  subst eVfin
  field_simp
  ring

/-- The time in which the steady spot power delivers an energy equal to Eex is tc·(2·Rs/Rb + (Rs/Rb)²/2). -/
theorem equal_energy_time_of_steady_power (V0 Rs Rb C Vfin tc Eex : ℝ) (hV0 : 0 < V0) (hRs : 0 < Rs) (hRb : 0 < Rb) (hC : 0 < C)
    (eVfin : Vfin = V0 * Rb / (Rs + Rb)) (etc : tc = C * Rs * Rb / (Rs + Rb))
    (eEex : Eex = tc / Rb * (2 * Vfin * (V0 - Vfin) + (V0 - Vfin) ^ 2 / 2)) :
    Eex / (Vfin ^ 2 / Rb) = tc * (2 * Rs / Rb + (Rs / Rb) ^ 2 / 2) := by
  subst eEex etc eVfin
  field_simp
  ring

end VoltageTransientAndEnergyInA
